import Mathlib

/-!
# Growth of a Townsend current with ion feedback

Electrons drift from a cathode at x = 0 to an anode at x = s in a uniform field, without space charge, diffusion or attachment. Each makes al ion pairs per unit length; ions reaching the cathode release new electrons. In a mode growing as exp(lam·t), with t the time and wm the electron drift speed, je is the electron flux divided by its value at x = 0, t = 0. The constant k is lam·(1/wm + 1/W₊), with W₊ the ion drift speed. The loop gain μ is the mean number of cathode electrons that one cathode electron produces through its ions; threshold is μ = 1.

For the ionization coefficient A·p·exp(−B·p/E) at pressure p and field E, a = A·p·s and b = B·p·s/Vₛ, with Vₛ the threshold voltage. L0 is the ionization coefficient times s at threshold, g0 the constant electron yield per ion, and ep the relative overvoltage.
-/

open Real

namespace GrowthOfATownsendCurrentWith

/-- The exponential electron flux je satisfies the particle balance: its time derivative divided by the drift speed, plus its space derivative, equals al times the flux. -/
theorem growing_mode_satisfies_electron_balance (x t al lam wm je : ℝ) (hx : 0 < x) (ht : 0 < t) (hal : 0 < al) (hlam : 0 < lam)
    (hwm : 0 < wm) (eje : je = exp (lam * t + (al - lam / wm) * x)) :
    deriv (fun t ↦ exp (lam * t + (al - lam / wm) * x)) t / wm + deriv (fun x ↦ exp (lam * t + (al - lam / wm) * x)) x = al * je := by
  subst eje
  have hder1 : HasDerivAt (fun t ↦ exp (lam * t + (al - lam / wm) * x)) _ t :=
    (((hasDerivAt_id' _).const_mul lam).add_const ((al - lam / wm) * x)).exp
  have hder2 : HasDerivAt (fun x ↦ exp (lam * t + (al - lam / wm) * x)) _ x :=
    (((hasDerivAt_id' _).const_mul (al - lam / wm)).const_add (lam * t)).exp
  rw [hder1.deriv, hder2.deriv]
  ring

/-- The loop gain needed for a mode with constant k, (exp(al·s) − 1)·(al − k)/(al·(exp((al − k)·s) − 1)), has the derivative s − 1/al + s/(exp(al·s) − 1) with respect to k at k = 0. -/
theorem deriv_loop_gain_wrt_k_at_threshold (s al : ℝ) (hs : 0 < s) (hal : 0 < al) (hne : al * (exp ((al - 0) * s) - 1) ≠ 0)
    (hne1 : exp (al * s) - 1 ≠ 0) :
    deriv (fun k ↦ (exp (al * s) - 1) * (al - k) / (al * (exp ((al - k) * s) - 1))) 0 = s - 1 / al + s / (exp (al * s) - 1) := by
  have hder : HasDerivAt (fun k ↦ (exp (al * s) - 1) * (al - k) / (al * (exp ((al - k) * s) - 1))) _ 0 :=
    (((hasDerivAt_id' _).const_sub al).const_mul (exp (al * s) - 1)).fun_div (((((hasDerivAt_id' _).const_sub al).mul_const s).exp.sub_const 1).const_mul al) (by positivity)
  rw [hder.deriv]
  grind

/-- With the electron yield per ion fixed at g0, the derivative of the loop gain with respect to the relative overvoltage is (1 + g0)·L0·b at the threshold voltage. -/
theorem deriv_loop_gain_wrt_overvoltage_at_threshold (a b L0 g0 : ℝ) (ha : 0 < a) (hb : 0 < b) (hne : exp L0 - 1 ≠ 0)
    (hne1 : exp (a * exp (-b)) - 1 ≠ 0) (eL0 : L0 = a * exp (-b))
    (eg0 : g0 = 1 / (exp L0 - 1)) :
    deriv (fun ep ↦ 1 / (exp (a * exp (-b)) - 1) * (exp (a * exp ((-b) / (1 + ep))) - 1)) 0 = (1 + g0) * L0 * b := by
  subst eg0 eL0
  have hder : HasDerivAt (fun ep ↦ 1 / (exp (a * exp (-b)) - 1) * (exp (a * exp ((-b) / (1 + ep))) - 1)) _ 0 :=
    ((((hasDerivAt_const _ (-b)).fun_div ((hasDerivAt_id' _).const_add 1) (by positivity)).exp.const_mul a).exp.sub_const 1).const_mul (1 / (exp (a * exp (-b)) - 1))
  rw [hder.deriv]
  field_simp
  ring

end GrowthOfATownsendCurrentWith
